import Mathlib

/-!
# Linear occupation profiles for backscattering in a metallic carbon nanotube

A metallic carbon nanotube of length LL joins two reservoirs through reflectionless contacts, and x is the distance from its left end. In each conducting mode, an electron reverses direction with probability dx/la in a distance dx, with no memory of phase; la is the backscattering length. Let f⁺(x) and f⁻(x) be the occupations of right-moving and left-moving states at energies inside the bias window. Balancing gains and losses in the steady state gives df⁺/dx = df⁻/dx = −(f⁺ − f⁻)/la. Electrons in this window enter only from the left, so f⁺(0) = 1 and f⁻(LL) = 0. The balance equations are taken as premises. The theorems verify that the profiles f⁺(x) = 1 − x/(LL + la) and f⁻(x) = (LL − x)/(LL + la), written out explicitly in the statements, satisfy them.
-/

open Real

namespace LinearOccupationProfilesForBackscatteringIn

/-- For positive x, LL and la, the derivative with respect to x of the right-mover occupation f⁺ = 1 − x/(LL + la) equals −(f⁺ − f⁻)/la, where f⁻ = (LL − x)/(LL + la). -/
theorem right_mover_occupation_satisfies_balance_equation (x LL la : ℝ) (hx : 0 < x) (hLL : 0 < LL) (hla : 0 < la) :
    deriv (fun x ↦ 1 - x / (LL + la)) x = (-(1 - x / (LL + la) - (LL - x) / (LL + la))) / la := by
  have hder : HasDerivAt (fun x ↦ 1 - x / (LL + la)) _ x :=
    ((hasDerivAt_id' _).div_const (LL + la)).const_sub 1
  rw [hder.deriv]
  field_simp
  ring

/-- For positive x, LL and la, the derivative with respect to x of the left-mover occupation f⁻ = (LL − x)/(LL + la) equals −(f⁺ − f⁻)/la, where f⁺ = 1 − x/(LL + la). -/
theorem left_mover_occupation_satisfies_balance_equation (x LL la : ℝ) (hx : 0 < x) (hLL : 0 < LL) (hla : 0 < la) :
    deriv (fun x ↦ (LL - x) / (LL + la)) x = (-(1 - x / (LL + la) - (LL - x) / (LL + la))) / la := by
  have hder : HasDerivAt (fun x ↦ (LL - x) / (LL + la)) _ x :=
    ((hasDerivAt_id' _).const_sub LL).div_const (LL + la)
  rw [hder.deriv]
  field_simp
  ring

end LinearOccupationProfilesForBackscatteringIn
